import Mathlib

/-!
# Ambipolar drift and diffusion of excess carriers in a photoconductor

A uniform semiconductor bar has equilibrium electron and hole densities n0 and p0, constant mobilities mun and mup, and diffusion coefficients Dn and Dp. Illumination adds equal excess densities d of electrons and holes, with gradient gr = ∂d/∂x. Ef is the electric field without excess carriers, and S0 = mun·n0 + mup·p0 is the equilibrium conductivity divided by the elementary charge. The hole flux is the hole current density divided by the elementary charge. It is written with the total current density held at its value without excess carriers, which fixes the local field.

For the density profile, diffusion is neglected. The excess drifts at constant velocity v away from the anode, x is the distance from the anode, G is the generation rate of pairs per unit volume, tau is the bulk recombination lifetime, and prof is the excess density at x.
-/

open Real

namespace AmbipolarDriftAndDiffusionOfExcess

/-- At fixed total current and zero density gradient, the derivative of the hole flux with respect to the excess density, taken at zero excess, is the ambipolar drift velocity mun·mup·(n0 − p0)·Ef/S0. -/
theorem deriv_hole_flux_excess_density_eq_ambipolar_drift_velocity (mun mup n0 p0 Dn Dp Ef S0 : ℝ) (hmun : 0 < mun) (hmup : 0 < mup) (hn0 : 0 < n0)
    (hp0 : 0 < p0) (hDn : 0 < Dn) (hDp : 0 < Dp) (hEf : 0 < Ef)
    (hne : mun * (n0 + 0) + mup * (p0 + 0) ≠ 0) (eS0 : S0 = mun * n0 + mup * p0) :
    deriv (fun d ↦ mup * (p0 + d) * ((mun * n0 + mup * p0) * Ef - (Dn - Dp) * 0) / (mun * (n0 + d) + mup * (p0 + d)) - Dp * 0) 0 = mun * mup * (n0 - p0) * Ef / S0 := by
  subst eS0
  have hder : HasDerivAt (fun d ↦ mup * (p0 + d) * ((mun * n0 + mup * p0) * Ef - (Dn - Dp) * 0) / (mun * (n0 + d) + mup * (p0 + d)) - Dp * 0) _ 0 :=
    (((((hasDerivAt_id' _).const_add p0).const_mul mup).mul_const ((mun * n0 + mup * p0) * Ef - (Dn - Dp) * 0)).fun_div ((((hasDerivAt_id' _).const_add n0).const_mul mun).fun_add (((hasDerivAt_id' _).const_add p0).const_mul mup)) (by positivity)).sub_const (Dp * 0)
  rw [hder.deriv]
  field_simp
  ring

/-- At fixed total current and zero excess density, the derivative of the hole flux with respect to the density gradient is minus the ambipolar diffusion coefficient (mun·n0·Dp + mup·p0·Dn)/S0. -/
theorem deriv_hole_flux_gradient_eq_neg_ambipolar_diffusion_coefficient (mun mup n0 p0 Dn Dp Ef gr S0 : ℝ) (hmun : 0 < mun) (hmup : 0 < mup) (hn0 : 0 < n0)
    (hp0 : 0 < p0) (hDn : 0 < Dn) (hDp : 0 < Dp) (hEf : 0 < Ef)
    (hne : mun * (n0 + 0) + mup * (p0 + 0) ≠ 0) (eS0 : S0 = mun * n0 + mup * p0) :
    deriv (fun gr ↦ mup * (p0 + 0) * ((mun * n0 + mup * p0) * Ef - (Dn - Dp) * gr) / (mun * (n0 + 0) + mup * (p0 + 0)) - Dp * gr) gr = (-(mun * n0 * Dp + mup * p0 * Dn)) / S0 := by
  subst eS0
  have hder : HasDerivAt (fun gr ↦ mup * (p0 + 0) * ((mun * n0 + mup * p0) * Ef - (Dn - Dp) * gr) / (mun * (n0 + 0) + mup * (p0 + 0)) - Dp * gr) _ gr :=
    (((((hasDerivAt_id' _).const_mul (Dn - Dp)).const_sub ((mun * n0 + mup * p0) * Ef)).const_mul (mup * (p0 + 0))).div_const (mun * (n0 + 0) + mup * (p0 + 0))).fun_sub ((hasDerivAt_id' _).const_mul Dp)
  rw [hder.deriv]
  field_simp
  ring

/-- The excess density G·tau·(1 − exp(−x/(v·tau))) satisfies the steady-state balance in which the drift term v·∂prof/∂x and the recombination rate prof/tau add up to the generation rate G. -/
theorem excess_density_profile_satisfies_drift_recombination_balance (x tau v G prof : ℝ) (hx : 0 < x) (htau : 0 < tau) (hv : 0 < v) (hG : 0 < G)
    (eprof : prof = G * tau * (1 - exp ((-x) / (v * tau)))) :
    v * deriv (fun x ↦ G * tau * (1 - exp ((-x) / (v * tau)))) x + prof / tau = G := by
  subst eprof
  have hder : HasDerivAt (fun x ↦ G * tau * (1 - exp ((-x) / (v * tau)))) _ x :=
    (((hasDerivAt_id' _).fun_neg.div_const (v * tau)).exp.const_sub 1).const_mul (G * tau)
  rw [hder.deriv]
  field_simp
  ring

end AmbipolarDriftAndDiffusionOfExcess
